import Mathlib

/-!
# Missing and merging pillars at the crossing diameter

Resist pillars of mean diameter x stand in a square array of fixed pitch. Two stochastic failures are modelled, each with a probability per pillar: a pillar is missing with probability exp[−f·(x − y1)], and it merges with a neighbour with probability exp[g·(x − y2)]. Here f and g are the decay constants of the missing probability with growing diameter and of the merging probability with growing gap, both per unit length. The length y1 is the mean diameter at which the missing probability equals 1, and y2 is the mean diameter at which the merging probability equals 1. All four quantities are positive. The two probabilities are equal at the crossing diameter x = (f·y1 + g·y2)/(f + g), and the theorems evaluate their exponents there.
-/

open Real

namespace MissingAndMergingPillarsAtThe

/-- At the mean diameter (f·y1 + g·y2)/(f + g), the exponent of the missing-pillar probability equals −f·g/(f + g)·(y2 − y1). -/
theorem missing_exponent_at_crossing_diameter (f g y1 y2 : ℝ) (hf : 0 < f) (hg : 0 < g) (hy1 : 0 < y1) (hy2 : 0 < y2) :
    (-f) * ((f * y1 + g * y2) / (f + g) - y1) = (-f) * g / (f + g) * (y2 - y1) := by
  field_simp
  ring

/-- At the mean diameter (f·y1 + g·y2)/(f + g), the exponent of the merging probability equals −f·g/(f + g)·(y2 − y1). -/
theorem merging_exponent_at_crossing_diameter (f g y1 y2 : ℝ) (hf : 0 < f) (hg : 0 < g) (hy1 : 0 < y1) (hy2 : 0 < y2) :
    g * ((f * y1 + g * y2) / (f + g) - y2) = (-f) * g / (f + g) * (y2 - y1) := by
  field_simp
  ring

end MissingAndMergingPillarsAtThe
